import Mathlib

/-!
# Backward reconstruction of an indium diffusion profile in silicon: two identities for a single mode

Dilute indium diffuses linearly in a silicon slab during an anneal of duration Ts. Earlier profiles are estimated from the measured final one, expanded in eigenmodes of the diffusion operator.

At constant diffusivity, a mode with true initial coefficient a is damped by the factor s over the anneal and measured as s·a + er, where er is its data error. Tikhonov regularisation with weight al estimates the initial coefficient as s·(s·a + er)/(s² + al), which differs from a by (s·er − al·a)/(s² + al).

For a diffusivity ramped in time t as (2t/Ts)·D₀, lam is the mode's decay rate at diffusivity D₀. The rescaled time is t²/Ts, and a mode of unit initial amplitude has amplitude exp(−lam·t²/Ts).
-/

open Real

namespace BackwardReconstructionOfAnIndiumDiffusion

/-- For positive a, s and al, the product (s² + al)(er² + al·a²) exceeds the squared numerator (s·er − al·a)² of a mode's reconstruction error by exactly al·(s·a + er)². -/
theorem tikhonov_error_numerator_identity (a s al er : ℝ) (ha : 0 < a) (hs : 0 < s) (hal : 0 < al) :
    (s ^ 2 + al) * (er ^ 2 + al * a ^ 2) - (s * er - al * a) ^ 2 = al * (s * a + er) ^ 2 := by
  ring

/-- For positive t, lam and Ts, the derivative of the mode amplitude exp(−lam·t²/Ts) with respect to t equals −(2t/Ts)·lam times that amplitude. -/
theorem ramped_mode_amplitude_time_derivative (t lam Ts : ℝ) (ht : 0 < t) (hlam : 0 < lam) (hTs : 0 < Ts) :
    deriv (fun t ↦ exp ((-lam) * t ^ 2 / Ts)) t = (-(2 * t / Ts)) * lam * exp ((-lam) * t ^ 2 / Ts) := by
  have hder : HasDerivAt (fun t ↦ exp ((-lam) * t ^ 2 / Ts)) _ t :=
    ((((hasDerivAt_id' _).fun_pow 2).const_mul (-lam)).div_const Ts).exp
  rw [hder.deriv]
  ring

end BackwardReconstructionOfAnIndiumDiffusion
